import Mathlib

/-!
# The Hashin–Shtrikman conductivity bounds: crossover, dilute limit and one dimension

Two isotropic phases with thermal conductivities 0 < s₁ < s₂ and volume fractions g = 1 − f and f, respectively, form a macroscopically isotropic mixture in d dimensions. The contrast is x = (s₂ − s₁)/s₁, so s₂/s₁ = 1 + x. The Hashin–Shtrikman bounds s₋ ≤ s_eff ≤ s₊ on the effective conductivity are taken as given:

L = s₋/s₁ = 1 + f/(1/x + g/d),
s₊/s₁ = 1 + x + g/(−1/x + f/(d(1 + x))).

The symbol xm = d/g is the crossover contrast of the lower bound, and a = x/(d + x). The theorems are algebra and calculus steps on these two formulas, with d treated as a positive real number and the denominators assumed nonzero.
-/

open Real

namespace TheHashinShtrikmanConductivityBoundsCrossover

/-- As a function of the contrast x, the lower bound in units of s₁ has the saturating form L = 1 + f·xm·x/(x + xm), where xm = d/g. -/
theorem lower_bound_saturating_form (x f d g L xm : ℝ) (hx : 0 < x) (hf : 0 < f) (hd : 0 < d) (hne : 1 / x + g / d ≠ 0)
    (hne1 : g ≠ 0) (hne2 : x + xm ≠ 0) (eg : g = 1 - f) (eL : L = 1 + f / (1 / x + g / d))
    (exm : xm = d / g) :
    L = 1 + f * xm * x / (x + xm) := by
  subst exm eL eg
  field_simp
  ring

/-- At the crossover contrast x = xm, the lower bound in units of s₁ exceeds 1 by f·xm/2. -/
theorem lower_bound_excess_at_crossover (f d g xm : ℝ) (hf : 0 < f) (hd : 0 < d) (hne : g ≠ 0) (hne1 : 1 / xm + (1 - f) / d ≠ 0)
    (hne2 : xm ≠ 0) (eg : g = 1 - f) (exm : xm = d / g) :
    1 + f / (1 / xm + (1 - f) / d) - 1 = f * xm / 2 := by
  subst exm eg
  field_simp
  ring

/-- As a function of the volume fraction f of the better conductor, the lower bound in units of s₁ is L = 1 + d·a·f/(1 − a·f), where a = x/(d + x). -/
theorem lower_bound_in_terms_of_volume_fraction (x f d g L a : ℝ) (hx : 0 < x) (hf : 0 < f) (hd : 0 < d) (hne : 1 / x + g / d ≠ 0)
    (hne1 : 1 - a * f ≠ 0) (eg : g = 1 - f) (eL : L = 1 + f / (1 / x + g / d))
    (ea : a = x / (d + x)) :
    L = 1 + d * a * f / (1 - a * f) := by
  subst ea eL eg
  field_simp
  ring

/-- At fixed contrast and dimension, and with g = 1 − f, the derivative of s₋/s₁ with respect to f at f = 0 is d·a. -/
theorem lower_bound_dilute_slope (x d a : ℝ) (hx : 0 < x) (hd : 0 < d) (hne : 1 / x + (1 - 0) / d ≠ 0)
    (ea : a = x / (d + x)) :
    deriv (fun f ↦ 1 + f / (1 / x + (1 - f) / d)) 0 = d * a := by
  subst ea
  have hder : HasDerivAt (fun f ↦ 1 + f / (1 / x + (1 - f) / d)) _ 0 :=
    ((hasDerivAt_id' _).fun_div ((((hasDerivAt_id' _).const_sub 1).div_const d).const_add (1 / x)) (by positivity)).const_add 1
  rw [hder.deriv]
  field_simp
  ring

/-- For d = 1, the formula for s₋/s₁ equals 1/(g + f/(1 + x)), the volume-weighted harmonic mean of the two conductivities in units of s₁. -/
theorem lower_bound_eq_harmonic_mean_in_one_dimension (x f g : ℝ) (hx : 0 < x) (hf : 0 < f) (hne : 1 / x + (1 - f) / 1 ≠ 0)
    (hne1 : g + f / (1 + x) ≠ 0) (eg : g = 1 - f) :
    1 + f / (1 / x + (1 - f) / 1) = 1 / (g + f / (1 + x)) := by
  subst eg
  grind

/-- For d = 1, the formula for s₊/s₁ equals 1/(g + f/(1 + x)), the volume-weighted harmonic mean of the two conductivities in units of s₁. -/
theorem upper_bound_eq_harmonic_mean_in_one_dimension (x f g : ℝ) (hx : 0 < x) (hf : 0 < f) (hne : (-1) / x + f / (1 * (1 + x)) ≠ 0)
    (hne1 : g + f / (1 + x) ≠ 0) (eg : g = 1 - f) :
    1 + x + (1 - f) / ((-1) / x + f / (1 * (1 + x))) = 1 / (g + f / (1 + x)) := by
  subst eg
  grind

end TheHashinShtrikmanConductivityBoundsCrossover
